import Mathlib

/-!
# Ritz roots on adding a basis function, and matrix elements for H⁻

Adding one orthonormal function to two Ritz functions with energies ea, eb borders their Hamiltonian matrix with couplings of modulus va, vb and a diagonal element wa. At an energy en different from ea and eb, the secular determinant is f(en)(ea−en)(eb−en), where f(en) = wa − en − va²/(ea−en) − vb²/(eb−en).

For singlet H⁻ (nonrelativistic Hamiltonian Ĥ, fixed nucleus, atomic units), the basis functions are φ(b) = [χ_1(r₁)χ_b(r₂) + χ_b(r₁)χ_1(r₂)]/√2, with normalised orbitals χ_b ∝ exp(−br). For positive exponents b and c, the overlaps are sbc = ⟨χ_b|χ_c⟩, s1b = ⟨χ_1|χ_b⟩ and s1c = ⟨χ_1|χ_c⟩. Further, hbc = h(b,c) = ⟨χ_b|−∇²/2−1/r|χ_c⟩ and Hbc = ⟨φ(b)|Ĥ|φ(c)⟩. Jpq = J(p,q) is the Coulomb repulsion between normalised densities proportional to exp(−pr) and exp(−qr); Jd = J(2,b+c) and Jx = J(1+b,1+c). The evaluated integrals are taken as given.
-/

open Real

namespace RitzRootsOnAddingABasis

/-- For two old roots ea and eb, the derivative of the secular function f with respect to the energy en is −1 − va²/(ea − en)² − vb²/(eb − en)², wherever en differs from both roots. -/
theorem secular_function_derivative (en ea eb va vb wa : ℝ) (hne : ea - en ≠ 0) (hne1 : eb - en ≠ 0)
    (hne2 : (ea - en) ^ 2 ≠ 0) (hne3 : (eb - en) ^ 2 ≠ 0) :
    deriv (fun en ↦ wa - en - va ^ 2 / (ea - en) - vb ^ 2 / (eb - en)) en = (-1) - va ^ 2 / (ea - en) ^ 2 - vb ^ 2 / (eb - en) ^ 2 := by
  have hder : HasDerivAt (fun en ↦ wa - en - va ^ 2 / (ea - en) - vb ^ 2 / (eb - en)) _ en :=
    (((hasDerivAt_id' _).const_sub wa).fun_sub ((hasDerivAt_const _ (va ^ 2)).fun_div ((hasDerivAt_id' _).const_sub ea) hne)).fun_sub ((hasDerivAt_const _ (vb ^ 2)).fun_div ((hasDerivAt_id' _).const_sub eb) hne1)
  rw [hder.deriv]
  ring

/-- For positive p and q, the expression (q³/2)[1/q² − 1/(p + q)² − p/(p + q)³] for the repulsion between two exponential densities equals Jpq = pq(p² + 3pq + q²)/[2(p + q)³]. -/
theorem coulomb_repulsion_terms_combine_to_closed_form (p q Jpq : ℝ) (hp : 0 < p) (hq : 0 < q)
    (eJpq : Jpq = p * q * (p ^ 2 + 3 * p * q + q ^ 2) / (2 * (p + q) ^ 3)) :
    q ^ 3 / 2 * (1 / q ^ 2 - 1 / (p + q) ^ 2 - p / (p + q) ^ 3) = Jpq := by
  subst eJpq
  field_simp
  ring

/-- With the closed forms of the overlap, one-electron and repulsion integrals, the direct term h(1,1)·sbc + hbc + sbc·Jd and the exchange term h(1,c)·s1b + s1c·h(b,1) + s1b·s1c·Jx add up to the H⁻ matrix element Hbc = sbc·[(bc − b − c − 1)/2 + Jd] + s1b·s1c·(Jx − 1). -/
theorem direct_plus_exchange_eq_hamiltonian_element (b c Jd Jx s1b s1c sbc Hbc hbc : ℝ) (hb : 0 < b) (hc : 0 < c)
    (eJd : Jd = 2 * (b + c) * (2 ^ 2 + 3 * 2 * (b + c) + (b + c) ^ 2) / (2 * (2 + (b + c)) ^ 3))
    (eJx : Jx = (1 + b) * (1 + c) * ((1 + b) ^ 2 + 3 * (1 + b) * (1 + c) + (1 + c) ^ 2) / (2 * (1 + b + (1 + c)) ^ 3))
    (es1b : s1b = 8 * (√(b * 1)) ^ 3 / (b + 1) ^ 3)
    (es1c : s1c = 8 * (√(1 * c)) ^ 3 / (1 + c) ^ 3)
    (esbc : sbc = 8 * (√(b * c)) ^ 3 / (b + c) ^ 3)
    (eHbc : Hbc = sbc * ((b * c - b - c - 1) / 2 + Jd) + s1b * s1c * (Jx - 1))
    (ehbc : hbc = sbc * (b * c - b - c) / 2) :
    8 * (√(1 * 1)) ^ 3 / (1 + 1) ^ 3 * (1 * 1 - 1 - 1) / 2 * sbc + hbc + sbc * Jd + 8 * (√(1 * c)) ^ 3 / (1 + c) ^ 3 * (1 * c - 1 - c) / 2 * s1b + s1c * (8 * (√(b * 1)) ^ 3 / (b + 1) ^ 3 * (b * 1 - b - 1) / 2) + s1b * s1c * Jx = Hbc := by
  subst ehbc eHbc esbc es1c es1b eJx eJd
  ring

end RitzRootsOnAddingABasis
